import Mathlib

/-!
# Condensation temperature of ammonium fluoride from NH₃ and HF

Consider NH₄F(s) → NH₃(g) + HF(g), with ideal gases and pure bulk solid at temperature T. Here p1 and p2 are the partial pressures of NH₃ and monomeric HF, ps is the standard pressure, g is the gas constant R, and log is the natural logarithm. h1 and s1 are the standard molar enthalpy and entropy of dissociation.

With h1 and s1 constant and Q = p1·p2/ps², the reaction Gibbs energy is ΔG = h1 − T·s1 + g·T·log Q. The solid can grow only if ΔG > 0, that is, below T_c = h1/(s1 − g·log Q) when this denominator is positive.

With a constant heat capacity difference dC (gases minus solid), h1 and s1 are the values at a reference temperature T0, so ΔH(T) = h1 + dC·(T − T0) and ΔS(T) = s1 + dC·log(T/T0). All variables in the theorems are positive.
-/

open Real

namespace CondensationTemperatureOfAmmoniumFluorideFrom

/-- With constant h1 and s1 and fixed partial pressures, −dΔG/dT equals s1 − g·log Q, the entropy of dissociation at the actual pressures. -/
theorem neg_deriv_reaction_gibbs_energy_eq_dissociation_entropy (p1 p2 ps T h1 s1 g : ℝ) (hp1 : 0 < p1) (hp2 : 0 < p2) (hps : 0 < ps) (hT : 0 < T)
    (hh1 : 0 < h1) (hs1 : 0 < s1) (hg : 0 < g) :
    -deriv (fun T ↦ h1 - T * s1 + g * T * log (p1 * p2 / ps ^ 2)) T = s1 - g * log (p1 * p2 / ps ^ 2) := by
  have hder : HasDerivAt (fun T ↦ h1 - T * s1 + g * T * log (p1 * p2 / ps ^ 2)) _ T :=
    (((hasDerivAt_id' _).mul_const s1).const_sub h1).fun_add (((hasDerivAt_id' _).const_mul g).mul_const (log (p1 * p2 / ps ^ 2)))
  rw [hder.deriv]
  ring

/-- For a constant positive heat capacity difference dC and fixed partial pressures, the temperature derivative of ΔG/T = ΔH(T)/T − ΔS(T) + g·log Q equals −ΔH(T)/T². -/
theorem gibbs_helmholtz_with_constant_heat_capacity_difference (p1 p2 ps T T0 h1 s1 g dC : ℝ) (hp1 : 0 < p1) (hp2 : 0 < p2) (hps : 0 < ps) (hT : 0 < T)
    (hT0 : 0 < T0) (hh1 : 0 < h1) (hs1 : 0 < s1) (hg : 0 < g) (hdC : 0 < dC) :
    deriv (fun T ↦ (h1 + dC * (T - T0)) / T - (s1 + dC * log (T / T0)) + g * log (p1 * p2 / ps ^ 2)) T = (-(h1 + dC * (T - T0))) / T ^ 2 := by
  have hder : HasDerivAt (fun T ↦ (h1 + dC * (T - T0)) / T - (s1 + dC * log (T / T0)) + g * log (p1 * p2 / ps ^ 2)) _ T :=
    ((((((hasDerivAt_id' _).sub_const T0).const_mul dC).const_add h1).fun_div (hasDerivAt_id' _) (by positivity)).fun_sub (((((hasDerivAt_id' _).div_const T0).log (by positivity)).const_mul dC).const_add s1)).add_const (g * log (p1 * p2 / ps ^ 2))
  rw [hder.deriv]
  field_simp
  ring

/-- At fixed HF pressure p2, with constant h1 and s1 and a nonzero denominator, T_c = h1/(s1 − g·log Q) varies with the NH₃ pressure p1 according to p1·dT_c/dp1 = g·T_c²/h1. -/
theorem condensation_temperature_sensitivity_to_ammonia_pressure (p1 p2 ps h1 s1 g : ℝ) (hp1 : 0 < p1) (hp2 : 0 < p2) (hps : 0 < ps) (hh1 : 0 < h1)
    (hs1 : 0 < s1) (hg : 0 < g) (hne : s1 - g * log (p1 * p2 / ps ^ 2) ≠ 0) :
    p1 * deriv (fun p1 ↦ h1 / (s1 - g * log (p1 * p2 / ps ^ 2))) p1 = g * (h1 / (s1 - g * log (p1 * p2 / ps ^ 2))) ^ 2 / h1 := by
  have hder : HasDerivAt (fun p1 ↦ h1 / (s1 - g * log (p1 * p2 / ps ^ 2))) _ p1 :=
    (hasDerivAt_const _ h1).fun_div ((((((hasDerivAt_id' _).mul_const p2).div_const (ps ^ 2)).log (by positivity)).const_mul g).const_sub s1) hne
  rw [hder.deriv]
  field_simp
  ring

end CondensationTemperatureOfAmmoniumFluorideFrom
